import Mathlib

/-!
# Silylene flux to a partly absorbing hot wafer

Silane decomposes to silylene, SiH₂, in the gas above a hot wafer. Silylene diffuses to the wafer or is lost in the gas by a first-order reaction.

At height z the temperature is Ts − gs·z, with Ts the wafer temperature. Es is the activation energy of the decomposition and Rs the gas constant.

The wafer absorbs an arriving silylene molecule with probability gm and otherwise returns it. For molecular mass m, s = √(k_B·Ts/m), and vs is the mean speed. Jg is the net flux to the wafer divided by the silylene concentration at the surface. Per unit of this concentration, the fluxes towards and away from the wafer are taken as vs/4 + Jg/2 and vs/4 − Jg/2.

Finally, x = √(D·k)/Jg, with D the diffusion coefficient and k the gas-loss constant, both uniform.
-/

open Real

namespace SilyleneFluxToAPartlyAbsorbing

/-- At the wafer, the derivative of the Arrhenius exponent −Es/(Rs·T) with respect to height is −Es·gs/(Rs·Ts²). -/
theorem deriv_arrhenius_exponent_at_wafer (Es Rs Ts gs : ℝ) (hEs : 0 < Es) (hRs : 0 < Rs) (hTs : 0 < Ts) (hgs : 0 < gs)
    (hne : Rs * (Ts - gs * 0) ≠ 0) :
    deriv (fun z ↦ (-Es) / (Rs * (Ts - gs * z))) 0 = (-Es) * gs / (Rs * Ts ^ 2) := by
  have hder : HasDerivAt (fun z ↦ (-Es) / (Rs * (Ts - gs * z))) _ 0 :=
    (hasDerivAt_const _ (-Es)).fun_div ((((hasDerivAt_id' _).const_mul gs).const_sub Ts).const_mul Rs) (by positivity)
  rw [hder.deriv]
  grind

/-- If Jg = gm·vs/(2(2 − gm)), the flux leaving the wafer is the fraction 1 − gm of the flux arriving at it. -/
theorem uptake_speed_satisfies_return_condition (s gm vs Jg : ℝ) (hs : 0 < s) (hgm : 0 < gm) (hne : 2 * (2 - gm) ≠ 0)
    (evs : vs = √(8 / π) * s) (eJg : Jg = gm * vs / (2 * (2 - gm))) :
    vs / 4 - Jg / 2 = (1 - gm) * (vs / 4 + Jg / 2) := by
  subst eJg evs
  grind

/-- Relative to the flux at zero surface concentration, the silylene flux is 1/(1 + x) in full and 1 − x to first order. The full value is larger by x²/(1 + x). -/
theorem full_sub_first_order_relative_flux (x : ℝ) (hx : 0 < x) :
    1 / (1 + x) - (1 - x) = x ^ 2 / (1 + x) := by
  field_simp
  ring

end SilyleneFluxToAPartlyAbsorbing
